import Mathlib

/-!
# Steps toward the Hartree energy of a 1s electron and the exchange energy of a uniform electron gas

The self-interaction error of local spin density exchange for one electron is the Hartree energy plus the local exchange energy. Atomic units are used. For a fixed 1s density n = (Z³/π) exp(−2Zr) around a nucleus of charge Z, with Hartree potential vH, radial integration gives the Hartree energy (1/2) ∫ n vH d³r = 2Z(1/4 − 1/16 − 1/32).

Local exchange comes from a uniform gas in which plane waves of one spin fill a sphere of radius k in wavevector space, with density nσ = k³/(6π²). Its Fock exchange energy per volume is −(18π nσ²/k²) ∫₀^∞ j₁(y)²/y dy, where y is k times the separation of two points. The spherical Bessel functions are j₀(y) = (sin y)/y and j₁(y) = (sin y − y cos y)/y². These integral expressions, and the value 1/4 of the last integral, are taken as given.
-/

open Real

namespace StepsTowardTheHartreeEnergyOf

/-- For nuclear charge Z > 0, the three terms of the 1s Hartree energy, 2Z(1/4 − 1/16 − 1/32), add up to 5Z/16. -/
theorem hartree_energy_1s_terms_sum (Z : ℝ) (hZ : 0 < Z) :
    2 * Z * (1 / 4 - 1 / 16 - 1 / 32) = 5 * Z / 16 := by
  ring

/-- For y > 0, the derivative of j₀(y)² + j₁(y)² with respect to y is −4 j₁(y)²/y. -/
theorem deriv_spherical_bessel_sum_of_squares (y : ℝ) (hy : 0 < y) :
    deriv (fun y ↦ (sin y / y) ^ 2 + ((sin y - y * cos y) / y ^ 2) ^ 2) y = (-4) * ((sin y - y * cos y) / y ^ 2) ^ 2 / y := by
  have hder : HasDerivAt (fun y ↦ (sin y / y) ^ 2 + ((sin y - y * cos y) / y ^ 2) ^ 2) _ y :=
    (((hasDerivAt_id' _).sin.fun_div (hasDerivAt_id' _) (by positivity)).fun_pow 2).fun_add ((((hasDerivAt_id' _).sin.fun_sub ((hasDerivAt_id' _).fun_mul (hasDerivAt_id' _).cos)).fun_div ((hasDerivAt_id' _).fun_pow 2) (by positivity)).fun_pow 2)
  rw [hder.deriv]
  grind

/-- For k > 0 and nσ = k³/(6π²), the exchange energy per volume of one spin component, written as −(18π nσ²/k²) · (1/4), equals −(3/(4π)) k nσ. -/
theorem uniform_gas_exchange_energy_density_simplifies (k : ℝ) (hk : 0 < k) :
    (-18) * π * (k ^ 3 / (6 * π ^ 2)) ^ 2 / k ^ 2 / 4 = (-(3 / (4 * π))) * k * (k ^ 3 / (6 * π ^ 2)) := by
  field_simp
  ring

end StepsTowardTheHartreeEnergyOf
